import Mathlib

/-!
# Fresnel coefficients of an s wave at a flat interface

A unit-amplitude s wave (electric field parallel to the interface) travels through lossless resist onto a flat substrate. Both media are homogeneous, isotropic and non-magnetic. This is the zeroth order for scattering from a shallow relief.

The wavenumbers normal to the interface are p1 in the resist and p2 = √(p1² + Dq) in the substrate. Dq is the difference of their squares, (ε₂ − ε₁)κ², where ε₁ and ε₂ are the relative permittivities of resist and substrate and κ is the vacuum wavenumber. All quantities are real, with p1 > 0 and Dq > 0, so the substrate here is lossless and optically denser than the resist, rather than an absorbing metal. The amplitude reflection and transmission coefficients are taken as given: rs = (p1 − p2)/(p1 + p2) and ts = 2·p1/(p1 + p2).
-/

open Real

namespace FresnelCoefficientsOfAnSWave

/-- The incident and reflected amplitudes add up to the transmitted amplitude, 1 + rs = ts. This is the condition that the electric field is continuous at the flat interface. -/
theorem fresnel_coefficients_satisfy_field_continuity (p1 Dq p2 rs ts : ℝ) (hp1 : 0 < p1) (hDq : 0 < Dq) (ep2 : p2 = √(p1 ^ 2 + Dq))
    (ers : rs = (p1 - p2) / (p1 + p2)) (ets : ts = 2 * p1 / (p1 + p2)) :
    1 + rs = ts := by
  subst ets ers ep2
  field_simp
  ring

/-- The coefficients satisfy p1·(1 − rs) = p2·ts, the condition that the normal derivative of the electric field is continuous at the flat interface. -/
theorem fresnel_coefficients_satisfy_normal_derivative_continuity (p1 Dq p2 rs ts : ℝ) (hp1 : 0 < p1) (hDq : 0 < Dq) (ep2 : p2 = √(p1 ^ 2 + Dq))
    (ers : rs = (p1 - p2) / (p1 + p2)) (ets : ts = 2 * p1 / (p1 + p2)) :
    p1 * (1 - rs) = p2 * ts := by
  subst ets ers ep2
  field_simp
  ring

/-- The difference p2 − p1 of the normal wavenumbers, multiplied by the transmission coefficient, equals −2·p1 times the reflection coefficient. -/
theorem wavenumber_difference_times_transmission_eq_neg_two_p1_reflection (p1 Dq p2 rs ts : ℝ) (hp1 : 0 < p1) (hDq : 0 < Dq) (ep2 : p2 = √(p1 ^ 2 + Dq))
    (ers : rs = (p1 - p2) / (p1 + p2)) (ets : ts = 2 * p1 / (p1 + p2)) :
    (p2 - p1) * ts = (-2) * p1 * rs := by
  subst ets ers ep2
  ring

end FresnelCoefficientsOfAnSWave
